import Mathlib

/-!
# Sound modes and the heat peak of an even chain at zero pressure

An infinite chain of particles with an even pair potential is at zero pressure and zero mean stretch; lattice spacing, particle mass and k_B are 1. Here r is the stretch, u the velocity and c the sound speed. To linear order the pressure is −c²r, and the sound amplitudes are (cr − u)/√2 (right-moving) and (cr + u)/√2 (left-moving).

The heat peak is the normalised energy correlation at site label x and time t, starting as a delta peak at x = 0. Mode-coupling theory without bare heat diffusion gives it a memory kernel, which at wavenumber k and time s is A·cos(cks)/√s if the sound peaks' width is neglected. To first order in this kernel, the heat peak for 0 < x < ct is the second x-derivative of the profile A/(2c)·(t − x/c)/√(x/c), and front is the weight of its delta peak at x = ct.
-/

open Real

namespace SoundModesAndTheHeatPeak

/-- c/2 times the difference of the squared right- and left-moving sound amplitudes equals the energy current −c²ru, the linearised pressure times the velocity. -/
theorem energy_current_from_sound_amplitudes (c r u : ℝ) (hc : 0 < c) :
    c / 2 * ((c * r - u) ^ 2 / 2 - (c * r + u) ^ 2 / 2) = (-c ^ 2) * r * u := by
  ring

/-- If the heat peak has the mean square displacement (8/3)·A·t^(3/2), half its time derivative, the diffusivity, is 2A√t. -/
theorem diffusivity_from_mean_square_displacement (A t : ℝ) (hA : 0 < A) (ht : 0 < t) :
    deriv (fun t ↦ 8 * A * (√t) ^ 3 / 3) t / 2 = 2 * A * √t := by
  have hder : HasDerivAt (fun t ↦ 8 * A * (√t) ^ 3 / 3) _ t :=
    ((((hasDerivAt_id' _).sqrt (by positivity)).fun_pow 3).const_mul (8 * A)).div_const 3
  rw [hder.deriv]
  field_simp
  ring

/-- The negative x-derivative of the profile A/(2c)·(t − x/c)/√(x/c), taken at the sound front x = ct, equals the front weight A/(2c²√t). -/
theorem front_weight_eq_neg_profile_slope (A c t front : ℝ) (hA : 0 < A) (hc : 0 < c) (ht : 0 < t)
    (efront : front = A / (2 * c ^ 2 * √t)) :
    -deriv (fun x ↦ A / (2 * c) * (t - x / c) / √(x / c)) (c * t) = front := by
  subst efront
  have hder : HasDerivAt (fun x ↦ A / (2 * c) * (t - x / c) / √(x / c)) _ (c * t) :=
    ((((hasDerivAt_id' _).div_const c).const_sub t).const_mul (A / (2 * c))).fun_div (((hasDerivAt_id' _).div_const c).sqrt (by positivity)) (by positivity)
  rw [hder.deriv]
  field_simp
  ring

end SoundModesAndTheHeatPeak
